import Mathlib

/-!
# Permittivity of a porous film: variance, layered pores and the Hashin–Shtrikman expressions

A porous film is treated as a bulk medium of two linear, locally isotropic phases in static fields, without free charge. The pores have relative permittivity 1 and volume fraction P. The matrix has relative permittivity k_m = 1 + Dl, so Dl is the contrast k_m − 1. The theorems assume P > 0 and Dl > 0.

The mean permittivity is k_av = P + (1 − P)k_m = 1 + (1 − P)Dl. Write σ² = P(1 − P)Dl² and k̃ = 1 + P·Dl. For flat layers, the normal displacement field is uniform, so the effective permittivity along the normal is the harmonic mean of the two phases. For a statistically isotropic film, the Hashin–Shtrikman bounds are taken as known: k₋ = k_av − σ²/(k̃ + 2) and k₊ = k_av − σ²/(k̃ + 2k_m). The theorems are algebraic identities between these quantities.
-/

open Real

namespace PermittivityOfAPorousFilmVariance

/-- The volume-weighted mean square deviation of the pore and matrix permittivities from k_av equals σ² = P(1 − P)Dl². -/
theorem permittivity_variance_eq (P Dl : ℝ) (hP : 0 < P) (hDl : 0 < Dl) :
    P * (1 - (P + (1 - P) * (1 + Dl))) ^ 2 + (1 - P) * (1 + Dl - (P + (1 - P) * (1 + Dl))) ^ 2 = P * (1 - P) * Dl ^ 2 := by
  ring

/-- The harmonic mean 1/(P + (1 − P)/k_m), the permittivity normal to flat layers, equals k_av − σ²/k̃, provided its denominator is nonzero. -/
theorem layer_harmonic_mean_eq_mean_sub_variance_term (P Dl : ℝ) (hP : 0 < P) (hDl : 0 < Dl) (hne : P + (1 - P) / (1 + Dl) ≠ 0) :
    1 / (P + (1 - P) / (1 + Dl)) = 1 + (1 - P) * Dl - P * (1 - P) * Dl ^ 2 / (1 + P * Dl) := by
  grind

/-- The upper Hashin–Shtrikman expression k₊ = k_av − σ²/(k̃ + 2k_m) equals the single fraction k_m(3 + 2Dl − 2P·Dl)/(3 + 2Dl + P·Dl). -/
theorem hashin_shtrikman_upper_expression_eq_single_fraction (P Dl : ℝ) (hP : 0 < P) (hDl : 0 < Dl) :
    (1 + Dl) * (3 + 2 * Dl - 2 * P * Dl) / (3 + 2 * Dl + P * Dl) = 1 + (1 - P) * Dl - P * (1 - P) * Dl ^ 2 / (1 + P * Dl + 2 * (1 + Dl)) := by
  field_simp
  ring

/-- The lower Hashin–Shtrikman expression k₋ = k_av − σ²/(k̃ + 2) equals the single fraction (3 + Dl + 2(1 − P)Dl)/(3 + P·Dl). -/
theorem hashin_shtrikman_lower_expression_eq_single_fraction (P Dl : ℝ) (hP : 0 < P) (hDl : 0 < Dl) :
    (3 + Dl + 2 * (1 - P) * Dl) / (3 + P * Dl) = 1 + (1 - P) * Dl - P * (1 - P) * Dl ^ 2 / (1 + P * Dl + 2) := by
  field_simp
  ring

end PermittivityOfAPorousFilmVariance
